import Mathlib

/-!
# Electromigration under bipolar current: mobility and void growth at two ends

Atoms in a metal line drift along the electron flow and diffuse. For the equilibrium under a constant mechanical force, x is the position along the force, fo the force on an atom, th the thermal energy kT and Ds the effective diffusivity. The density of independent atoms, relative to its value at x = 0, is exp(fo·x/th).

Under bipolar current, voids can grow at the two blocked ends A and B. The current density has magnitude jf for the fraction rs of each period, with electrons flowing from A to B, and magnitude jr in the opposite direction for the rest. Of the atoms driven towards a void, the fraction gs refills it. Back stress is omitted. For each end, sAs or sBs is the period average of the current density that removes atoms from the void, minus gs times that of the current density that returns them.
-/

open Real

namespace ElectromigrationUnderBipolarCurrentMobilityAnd

/-- For the Boltzmann density profile under a constant force, the diffusivity times the density gradient equals the drift flux with mobility Ds/th. -/
theorem diffusion_balances_drift_for_boltzmann_profile (x fo th Ds : ℝ) (hx : 0 < x) (hfo : 0 < fo) (hth : 0 < th) (hDs : 0 < Ds) :
    Ds * deriv (fun x ↦ exp (fo * x / th)) x = Ds / th * fo * exp (fo * x / th) := by
  have hder : HasDerivAt (fun x ↦ exp (fo * x / th)) _ x :=
    (((hasDerivAt_id' _).const_mul fo).div_const th).exp
  rw [hder.deriv]
  ring

/-- The brackets sAs and sBs of the two ends add up to the unhealed fraction 1 − gs times the period average of the current density magnitude. -/
theorem sum_of_void_growth_brackets (jf jr gs rs sAs sBs : ℝ) (hjf : 0 < jf) (hjr : 0 < jr) (hgs : 0 < gs) (hrs : 0 < rs)
    (esAs : sAs = rs * jf - gs * (1 - rs) * jr) (esBs : sBs = (1 - rs) * jr - gs * rs * jf) :
    sAs + sBs = (1 - gs) * (rs * jf + (1 - rs) * jr) := by
  subst esBs esAs
  ring

end ElectromigrationUnderBipolarCurrentMobilityAnd
